import Mathlib

/-!
# Gas flow and overpressure ahead of a circular wafer-bonding front

Two circular wafers of radius R are bonded inside a circle of radius a, the front, which moves outward at speed V. Ahead of the front, the gap between the wafers has the uniform height H and is filled with gas of viscosity mu. The gas leaves at the rim, where the pressure is ambient. The radius of a fixed circle ahead of the front is r, and q is the outward gas flux there, as volume per unit time and per unit length of circumference.

The gas is Newtonian, with constant viscosity and density. It does not slip on the wafers, which have no lateral velocity, and its inertia is neglected. Both a and R − a are much larger than H, and the end zones at the front and the rim are left out. Overpressure is pressure minus ambient pressure.
-/

open Real

namespace GasFlowAndOverpressureAheadOf

/-- For the flux q = VHa/r, the rate at which the gas volume between the front and the fixed circle of radius r decreases equals the volume of gas leaving through that circle per unit time. -/
theorem gas_volume_loss_rate_eq_outflow (r a V H q : ℝ) (hr : 0 < r) (ha : 0 < a) (hV : 0 < V) (hH : 0 < H)
    (eq : q = V * H * a / r) :
    (-V) * deriv (fun a ↦ π * (r ^ 2 - a ^ 2) * H) a = 2 * π * r * q := by
  subst eq
  have hder : HasDerivAt (fun a ↦ π * (r ^ 2 - a ^ 2) * H) _ a :=
    ((((hasDerivAt_id' _).fun_pow 2).const_sub (r ^ 2)).const_mul π).mul_const H
  rw [hder.deriv]
  field_simp
  ring

/-- The overpressure at the front, 12μVa ln(R/a)/H², has the derivative 12μV(ln(R/a) − 1)/H² with respect to the front radius a, at fixed μ, V, H and R. -/
theorem deriv_front_overpressure_wrt_front_radius (a R V H mu : ℝ) (ha : 0 < a) (hR : 0 < R) (hV : 0 < V) (hH : 0 < H) (hmu : 0 < mu) :
    deriv (fun a ↦ 12 * mu * V * a * log (R / a) / H ^ 2) a = 12 * mu * V * (log (R / a) - 1) / H ^ 2 := by
  have hder : HasDerivAt (fun a ↦ 12 * mu * V * a * log (R / a) / H ^ 2) _ a :=
    (((hasDerivAt_id' _).const_mul (12 * mu * V)).fun_mul (((hasDerivAt_const _ R).fun_div (hasDerivAt_id' _) (by positivity)).log (by positivity))).div_const (H ^ 2)
  rw [hder.deriv]
  field_simp
  ring

end GasFlowAndOverpressureAheadOf
